import Mathlib

/-!
# Algebraic steps behind bounds on the linear magnetoelectric coefficient

A linear magnetoelectric crystal is in static, uniform fields, E along one axis and H along another. The field-dependent energy density, fields included, is ½(ke·E² + 2·ca·E·H + km·H²). Here fb is H, ca is the magnetoelectric coefficient, ke = ε₀(1 + xe) and km = μ₀(1 + xp + xd). The electric susceptibility along E is xe; xp and xd are the paramagnetic and diamagnetic parts of the magnetic susceptibility along H.

Stability requires ca² < ke·km. The sums over excited states at zero temperature give the Brown–Hornreich–Shtrikman bound ca² ≤ ε₀μ₀·xe·xp. For two excited states, gp and d2 are the energies of the first and second above the ground state. Their real matrix elements with the ground state are p1 and p2 for the electric dipole along E, m1 and m2 for the magnetic moment along H.
-/

open Real

namespace AlgebraicStepsBehindBoundsOnThe

/-- When the electric field is −ca·fb/ke, the field-dependent energy density equals ½·fb²·(km − ca²/ke). -/
theorem energy_density_at_compensating_electric_field (fb ke km ca : ℝ) (hfb : 0 < fb) (hke : 0 < ke) (hkm : 0 < km) (hca : 0 < ca) :
    (ke * ((-ca) * fb / ke) ^ 2 + 2 * ca * ((-ca) * fb / ke) * fb + km * fb ^ 2) / 2 = fb ^ 2 * (km - ca ^ 2 / ke) / 2 := by
  field_simp
  ring

/-- For two excited states, the product of the electric and magnetic sums minus the square of the mixed sum equals (p1·m2 − p2·m1)²/(gp·d2). -/
theorem two_state_cauchy_schwarz_deficit (gp d2 p1 p2 m1 m2 : ℝ) (hgp : 0 < gp) (hd2 : 0 < d2) (hp1 : 0 < p1) (hp2 : 0 < p2)
    (hm1 : 0 < m1) (hm2 : 0 < m2) :
    (p1 ^ 2 / gp + p2 ^ 2 / d2) * (m1 ^ 2 / gp + m2 ^ 2 / d2) - (p1 * m1 / gp + p2 * m2 / d2) ^ 2 = (p1 * m2 - p2 * m1) ^ 2 / (gp * d2) := by
  ring

/-- The stability limit on ca² minus the Brown–Hornreich–Shtrikman bound on ca², both divided by ε₀μ₀, equals (1 + xe)(1 + xd) + xp. -/
theorem stability_limit_minus_susceptibility_bound (xe xp xd : ℝ) :
    (1 + xe) * (1 + xp + xd) - xe * xp = (1 + xe) * (1 + xd) + xp := by
  ring

end AlgebraicStepsBehindBoundsOnThe
